import Mathlib

/-!
# Drift-layer thickness of a field-stop IGBT compared with two approximate laws

In a one-dimensional model of a p-channel IGBT, a fully depleted drift layer of thickness W, ionised acceptor density N and permittivity ε holds the voltage V. The field falls linearly from its peak E_c at the junction, and the field left at W ends on a thin stop layer with minimum ionised dose D_min per area.

The variable v is the reduced dose, v = qD_min/(εE_c), with q the elementary charge. The reduced thickness is w = E_cW/V and the reduced doping is n = 2qNV/(εE_c²). The model gives n = 1 − v² and w = 2/(1 + v) for 0 ≤ v ≤ 1; these relations are taken as given. The thickness is approximated by w ≈ 1 + n/4 for small n, and by w ≈ 2 − 2v near the triangular field profile (n = 1, v = 0).
-/

open Real

namespace DriftLayerThicknessOfAField

/-- For reduced dose v > 0, the reduced thickness 2/(1 + v) minus the low-doping law 1 + n/4, with n = 1 − v², equals (1 − v)(4 − (1 + v)²)/(4(1 + v)). -/
theorem thickness_minus_low_doping_law (v : ℝ) (hv : 0 < v) :
    2 / (1 + v) - 1 - (1 - v ^ 2) / 4 = (1 - v) * (4 - (1 + v) ^ 2) / (4 * (1 + v)) := by
  field_simp
  ring

/-- For reduced dose v > 0, the reduced thickness 2/(1 + v) minus the near-triangular law 2 − 2v equals 2v²/(1 + v). -/
theorem thickness_minus_near_triangular_law (v : ℝ) (hv : 0 < v) :
    2 / (1 + v) - 2 + 2 * v = 2 * v ^ 2 / (1 + v) := by
  field_simp
  ring

end DriftLayerThicknessOfAField
